import Mathlib

/-!
# Dopant diffusion in silicon under interstitial injection

A dopant in intrinsic silicon diffuses in dilute pairs with self-interstitials and with vacancies. Injection changes the interstitial concentration, which is uniform across the dopant layer, as is the vacancy concentration. S is the interstitial concentration divided by its value in an inert anneal at the same temperature, and s = S − 1 is the relative excess. f is the fraction of the inert diffusivity that is carried by interstitials.

Pairing is taken to be in equilibrium. Interstitials and vacancies are also taken to be in local equilibrium with each other, so the vacancy concentration is 1/S times its inert value. The dopant diffusivity divided by its inert value is then f·S + (1 − f)/S, called the diffusivity ratio below.
-/

open Real

namespace DopantDiffusionInSiliconUnderInterstitial

/-- For a positive interstitial excess s, the diffusivity ratio is exactly 1 plus the linear term (2f − 1)s plus the remainder (1 − f)s²/(1 + s). -/
theorem diffusivity_ratio_eq_linear_response_add_remainder (f s : ℝ) (hf : 0 < f) (hs : 0 < s) :
    f * (1 + s) + (1 - f) / (1 + s) = 1 + (2 * f - 1) * s + (1 - f) * s ^ 2 / (1 + s) := by
  field_simp
  ring

/-- For a positive interstitial excess s, the diffusivity ratio minus 1 equals s·[f·s − (1 − 2f)]/(1 + s). -/
theorem diffusivity_ratio_sub_one_eq_factored (f s : ℝ) (hf : 0 < f) (hs : 0 < s) :
    f * (1 + s) + (1 - f) / (1 + s) - 1 = s * (f * s - (1 - 2 * f)) / (1 + s) := by
  field_simp
  ring

/-- The derivative of the logarithm of the diffusivity ratio with respect to S, multiplied by S, equals twice the interstitial share of the diffusivity at that S, minus 1. This share is f·S divided by the diffusivity ratio. -/
theorem log_slope_diffusivity_ratio_eq_two_mul_interstitial_share_sub_one (f S : ℝ) (hf : 0 < f) (hS : 0 < S) (hne : f * S + (1 - f) / S ≠ 0) :
    S * deriv (fun S ↦ log (f * S + (1 - f) / S)) S = 2 * f * S / (f * S + (1 - f) / S) - 1 := by
  have hder : HasDerivAt (fun S ↦ log (f * S + (1 - f) / S)) _ S :=
    (((hasDerivAt_id' _).const_mul f).fun_add ((hasDerivAt_const _ (1 - f)).fun_div (hasDerivAt_id' _) (by positivity))).log hne
  rw [hder.deriv]
  grind

end DopantDiffusionInSiliconUnderInterstitial
